import Mathlib

/-!
# Field and charge in the silicon of a MOS capacitor

An ideal MOS capacitor on uniformly doped p-type silicon is in equilibrium, with fully ionised acceptors, constant permittivity ε and Boltzmann statistics for both carriers. The potential ψ varies only with depth and is zero deep in the silicon, where the field vanishes. The symbol u is ψ/φ_t, with φ_t = k_BT/q the thermal voltage and q the elementary charge. The symbol d is n₀/p₀, the ratio of the electron density to the hole density deep in the silicon. Poisson's equation then gives the squared field E² = (2qp₀φ_t/ε)(G + d·H), where G = exp(−u) + u − 1 is the part from holes and their deep-bulk density p₀, and H = exp(u) − u − 1, multiplied by d, is the part from electrons in excess of n₀.
-/

open Real

namespace FieldAndChargeInTheSilicon

/-- The derivative with respect to u of the squared field in units of 2qp₀φ_t/ε is 1 − exp(−u) + d(exp(u) − 1). This is the magnitude of the net charge density in units of qp₀. -/
theorem deriv_squared_field_eq_charge_density (u d : ℝ) (hu : 0 < u) (hd : 0 < d) :
    deriv (fun u ↦ exp (-u) + u - 1 + d * (exp u - u - 1)) u = 1 - exp (-u) + d * (exp u - 1) := by
  have hder : HasDerivAt (fun u ↦ exp (-u) + u - 1 + d * (exp u - u - 1)) _ u :=
    (((hasDerivAt_id' _).fun_neg.exp.fun_add (hasDerivAt_id' _)).sub_const 1).fun_add ((((hasDerivAt_id' _).exp.fun_sub (hasDerivAt_id' _)).sub_const 1).const_mul d)
  rw [hder.deriv]
  ring

/-- The numerator that the quotient rule gives for the derivative of H/G with respect to u is the product of 1 − exp(−u) and (u − 2)exp(u) + u + 2. -/
theorem electron_hole_field_ratio_deriv_numerator_factors (u : ℝ) (hu : 0 < u) :
    (exp u - 1) * (exp (-u) + u - 1) - (exp u - u - 1) * (1 - exp (-u)) = (1 - exp (-u)) * ((u - 2) * exp u + u + 2) := by
  simp only [Real.exp_add, Real.exp_sub, Real.exp_neg]
  field_simp
  ring

end FieldAndChargeInTheSilicon
